import Mathlib

/-!
# Throttling loss and coefficient of performance of a vapour-compression cooler

A refrigerant evaporates at temperature Ta, is compressed isentropically from wet to saturated vapour, condenses at the higher temperature Tb and is throttled isenthalpically. Ls is the latent heat per mass at Tb, and cs the constant specific heat of the saturated liquid, whose compression work is neglected. Specific enthalpy and entropy are measured from saturated liquid at Ta, so wet states at Ta have enthalpy Ta times entropy. The condensed liquid has enthalpy cs·(Tb − Ta) and entropy cs·log(Tb/Ta); the compressor inlet has entropy cs·log(Tb/Ta) + Ls/Tb. Ds = cs·(Tb − Ta − Ta·log(Tb/Ta)) is the throttling loss per mass.

The dimensionless quantities are the lift x = 1 − Ta/Tb, the group s = cs·Tb/Ls, and fx = x + (1 − x)·log(1 − x), so that Ds/Ls = s·fx. copx is the coefficient of performance, and etax the efficiency relative to the Carnot value (1 − x)/x.
-/

open Real

namespace ThrottlingLossAndCoefficientOfPerformance

/-- The cooling per mass, the enthalpy at the compressor inlet minus the enthalpy after throttling, equals Ls·Ta/Tb minus the throttling loss Ds. -/
theorem cooling_eq_carnot_cooling_sub_throttling_loss (Ta Tb cs Ls Ds : ℝ) (hTa : 0 < Ta) (hTb : 0 < Tb) (hcs : 0 < cs) (hLs : 0 < Ls)
    (eDs : Ds = cs * (Tb - Ta - Ta * log (Tb / Ta))) :
    Ta * (cs * log (Tb / Ta) + Ls / Tb) - cs * (Tb - Ta) = Ls * Ta / Tb - Ds := by
  subst eDs
  ring

/-- The evaporation temperature Ta times the entropy rise across the throttle, from cs·log(Tb/Ta) to cs·(Tb − Ta)/Ta, equals the throttling loss Ds. -/
theorem throttling_loss_eq_evaporation_temperature_mul_entropy_rise (Ta Tb cs Ds : ℝ) (hTa : 0 < Ta) (hTb : 0 < Tb) (hcs : 0 < cs)
    (eDs : Ds = cs * (Tb - Ta - Ta * log (Tb / Ta))) :
    Ta * (cs * (Tb - Ta) / Ta - cs * log (Tb / Ta)) = Ds := by
  subst eDs
  field_simp

/-- The coefficient of performance 1/(x + s·fx) − 1, divided by the Carnot value (1 − x)/x, equals the efficiency (1 − s·fx/(1 − x))/(1 + s·fx/x), provided the denominators are nonzero. -/
theorem cop_div_carnot_cop_eq_efficiency (s x fx copx etax : ℝ) (hs : 0 < s) (hx : 0 < x) (hne : x + s * fx ≠ 0)
    (hne1 : 1 + s * fx / x ≠ 0) (hne2 : 1 - x ≠ 0) (efx : fx = x + (1 - x) * log (1 - x))
    (ecopx : copx = 1 / (x + s * fx) - 1)
    (eetax : etax = (1 - s * fx / (1 - x)) / (1 + s * fx / x)) :
    copx * x / (1 - x) = etax := by
  subst eetax ecopx efx
  field_simp
  ring

/-- At a given lift x with fx ≠ 0, the coefficient of performance 1/(x + s·fx) − 1 vanishes when s takes the value (1 − x)/fx. -/
theorem cop_eq_zero_at_cutoff (x fx : ℝ) (hx : 0 < x) (hne : x + (1 - x) / fx * (x + (1 - x) * log (1 - x)) ≠ 0)
    (hne1 : fx ≠ 0) (efx : fx = x + (1 - x) * log (1 - x)) :
    1 / (x + (1 - x) / fx * (x + (1 - x) * log (1 - x))) - 1 = 0 := by
  subst efx
  field_simp
  ring

end ThrottlingLossAndCoefficientOfPerformance
